import Mathlib

/-!
# Heat of transport and the thermomolecular pressure difference

Two vessels of one fluid near temperature T and pressure p, joined by a leak, differ slightly by dT and dp (second minus first). Rg is the gas constant; Ms, vm, hm are molar mass, volume, enthalpy. Jn and Je are molar and energy flows toward vessel 2. Linear laws with Onsager reciprocity are assumed: Jn=Lnn·Xn+Lnq·Xq and heat flow Jq=Lnq·Xn+Lqq·Xq, with forces Xn=−vm·dp/T and Xq=−dT/T². The heat of transport is Q*=Lnq/Lnn.

A model gas has ideal-gas molar isobaric heat capacity cp and second virial coefficient bv−av/T. For an ideal gas crossing an orifice without collisions, y is Xn, x is vessel 2's temperature, and ci is the constant molar heat capacity of rotation and vibration. In a tube of radius a, gas of viscosity eta and density ρ=Ms·p/(Rg·T) creeps along the wall at Cc·eta/(ρT) times the axial temperature gradient.
-/

open Real

namespace HeatOfTransportAndTheThermomolecular

/-- The entropy production Jn·(Xn − hm·Xq) + Je·Xq equals Jn·Xn + Jq·Xq, with the heat flow Jq = Je − hm·Jn. -/
theorem entropy_production_in_terms_of_heat_flow (hm Xn Xq Jn Je : ℝ) :
    Jn * (Xn - hm * Xq) + Je * Xq = Jn * Xn + (Je - hm * Jn) * Xq := by
  ring

/-- The linear law for the molar flow can be written as Jn = −(Lnn/T)·(vm·dp + Q*·dT/T), with Q* = Lnq/Lnn. -/
theorem molar_flow_in_terms_of_heat_of_transport (T vm Lnn Lnq dp dT : ℝ) (hT : 0 < T) (hvm : 0 < vm) (hLnn : 0 < Lnn) :
    Lnn * ((-vm) * dp / T) + Lnq * ((-dT) / T ^ 2) = (-(Lnn / T)) * (vm * dp + Lnq / Lnn * dT / T) := by
  field_simp
  ring

/-- With equal cross coefficients in the linear laws, the heat flow is Jq = Q*·Jn − K·dT, where K = (Lqq − Lnq²/Lnn)/T² is the thermal conductance at zero molar flow. -/
theorem heat_flow_splits_into_transport_and_conduction (T Lnn Lqq Lnq Xn dT : ℝ) (hT : 0 < T) (hLnn : 0 < Lnn) (hLqq : 0 < Lqq) :
    Lnq * Xn + Lqq * ((-dT) / T ^ 2) = Lnq / Lnn * (Lnn * Xn + Lnq * ((-dT) / T ^ 2)) - (Lqq - Lnq ^ 2 / Lnn) / T ^ 2 * dT := by
  field_simp
  ring

/-- With equal cross coefficients in the linear laws, the entropy production Jn·Xn + Jq·Xq equals Jn²/Lnn + K·(dT/T)², where K = (Lqq − Lnq²/Lnn)/T². -/
theorem entropy_production_splits_into_flow_and_conduction (T Lnn Lqq Lnq Xn dT : ℝ) (hT : 0 < T) (hLnn : 0 < Lnn) (hLqq : 0 < Lqq) :
    (Lnn * Xn + Lnq * ((-dT) / T ^ 2)) * Xn + (Lnq * Xn + Lqq * ((-dT) / T ^ 2)) * ((-dT) / T ^ 2) = (Lnn * Xn + Lnq * ((-dT) / T ^ 2)) ^ 2 / Lnn + (Lqq - Lnq ^ 2 / Lnn) / T ^ 2 * (dT / T) ^ 2 := by
  field_simp
  ring

/-- The zero-flow pressure p·√(x/T) for the orifice has, at x = T, the slope −Q*/(v·T), with Q* = −Rg·T/2 and the ideal-gas molar volume v = Rg·T/p. -/
theorem square_root_pressure_law_slope_matches_heat_of_transport (T p Rg : ℝ) (hT : 0 < T) (hp : 0 < p) (hRg : 0 < Rg) :
    deriv (fun x ↦ p * √(x / T)) T = (-((-Rg) * T / 2)) / (Rg * T / p * T) := by
  have hder : HasDerivAt (fun x ↦ p * √(x / T)) _ T :=
    (((hasDerivAt_id' _).div_const T).sqrt (by positivity)).const_mul p
  rw [hder.deriv]
  field_simp
  ring

/-- At equal temperatures, the stream from vessel 2 at pressure p·(1 − y/Rg) contributes −p·(1 − y/Rg)/√(2π·Ms·Rg·T) to the molar flow per unit orifice area. Its derivative with respect to y at y = 0, which is Lnn per unit area, equals j/Rg, where j = p/√(2π·Ms·Rg·T) is the one-way molar flux. -/
theorem orifice_molar_flow_coefficient (T p Rg Ms : ℝ) (hT : 0 < T) (hp : 0 < p) (hRg : 0 < Rg) (hMs : 0 < Ms) :
    deriv (fun y ↦ (-p) * (1 - y / Rg) / √(2 * π * Ms * Rg * T)) 0 = p / √(2 * π * Ms * Rg * T) / Rg := by
  have hder : HasDerivAt (fun y ↦ (-p) * (1 - y / Rg) / √(2 * π * Ms * Rg * T)) _ 0 :=
    ((((hasDerivAt_id' _).div_const Rg).const_sub 1).const_mul (-p)).div_const (√(2 * π * Ms * Rg * T))
  rw [hder.deriv]
  ring

/-- At equal temperatures, the stream from vessel 2 contributes to the heat flow per unit orifice area its signed molar flux times the difference between its molar energy (2·Rg + ci)·T and the molar enthalpy (5·Rg/2 + ci)·T. The derivative of this contribution with respect to y at y = 0 is −j·T/2, where j = p/√(2π·Ms·Rg·T). -/
theorem orifice_heat_flow_cross_coefficient (T p Rg Ms ci : ℝ) (hT : 0 < T) (hp : 0 < p) (hRg : 0 < Rg) (hMs : 0 < Ms) (hci : 0 < ci) :
    deriv (fun y ↦ (-p) * (1 - y / Rg) / √(2 * π * Ms * Rg * T) * ((2 * Rg + ci) * T - (5 * Rg / 2 + ci) * T)) 0 = (-(p / √(2 * π * Ms * Rg * T))) * T / 2 := by
  have hder : HasDerivAt (fun y ↦ (-p) * (1 - y / Rg) / √(2 * π * Ms * Rg * T) * ((2 * Rg + ci) * T - (5 * Rg / 2 + ci) * T)) _ 0 :=
    (((((hasDerivAt_id' _).div_const Rg).const_sub 1).const_mul (-p)).div_const (√(2 * π * Ms * Rg * T))).mul_const ((2 * Rg + ci) * T - (5 * Rg / 2 + ci) * T)
  rw [hder.deriv]
  field_simp
  ring

/-- When the pressure in the tube changes with temperature at the rate 8·Cc·eta²/(ρ·T·a²), the mean Poiseuille backflow velocity per unit temperature gradient, a²/(8·eta) times this rate, equals the creep velocity per unit temperature gradient, Cc·eta/(ρ·T). -/
theorem poiseuille_backflow_balances_thermal_creep (T p Rg Ms eta a Cc : ℝ) (hT : 0 < T) (hp : 0 < p) (hRg : 0 < Rg) (hMs : 0 < Ms)
    (heta : 0 < eta) (ha : 0 < a) (hCc : 0 < Cc) :
    a ^ 2 / (8 * eta) * 8 * Cc * eta ^ 2 / (Ms * p / (Rg * T) * T * a ^ 2) = Cc * eta / (Ms * p / (Rg * T) * T) := by
  field_simp

end HeatOfTransportAndTheThermomolecular
